import Mathlib

/-!
# Frumkin isotherm of an attractive adsorbed film

Leveller molecules adsorb from a bath on equivalent sites of a copper cathode. With random occupation of the sites and an ideal dilute bath, the film follows the Frumkin isotherm ln(Kc) = ln(th/(1 − th)) − a·th, where c is the bath concentration and K the adsorption constant. The coverage th is the fraction of occupied sites, between 0 and 1. The parameter a is the attraction energy of a molecule with all neighbouring sites filled, divided by k_B·T. For a > 4 the isotherm has two turning points, at the coverages (1 − s)/2 and (1 + s)/2, so s = √(1 − 4/a) is the difference between these coverages. The symbol om is the grand potential per site in units of k_B·T, up to a constant, at the concentration where ln(Kc) = −a/2.
-/

open Real

namespace FrumkinIsothermOfAnAttractiveAdsorbed

/-- The slope of the Frumkin isotherm, the derivative of ln(Kc) with respect to the coverage th, is 1/(th(1 − th)) − a. -/
theorem deriv_log_concentration_wrt_coverage (th a : ℝ) (hth : 0 < th) (ha : 0 < a) (hne : 1 - th ≠ 0) (hne1 : th * (1 - th) ≠ 0) :
    deriv (fun th ↦ log (th / (1 - th)) - a * th) th = 1 / (th * (1 - th)) - a := by
  have hder : HasDerivAt (fun th ↦ log (th / (1 - th)) - a * th) _ th :=
    (((hasDerivAt_id' _).fun_div ((hasDerivAt_id' _).const_sub 1) hne).log (by positivity)).fun_sub ((hasDerivAt_id' _).const_mul a)
  rw [hder.deriv]
  field_simp
  ring

/-- At the coverage th = (1 − s)/2, the expression 1/(th(1 − th)) equals 4/(1 − s²). -/
theorem inv_coverage_product_at_lower_turning_point (s : ℝ) (hs : 0 < s) (hne : (1 - s) / 2 * (1 - (1 - s) / 2) ≠ 0) (hne1 : 1 - s ^ 2 ≠ 0) :
    1 / ((1 - s) / 2 * (1 - (1 - s) / 2)) = 4 / (1 - s ^ 2) := by
  grind

/-- At ln(Kc) = −a/2, the grand potential per site has the same value at the coverages th and 1 − th. -/
theorem grand_potential_symmetric_in_filled_and_empty_sites (th a om : ℝ) (hth : 0 < th) (ha : 0 < a)
    (eom : om = th * log th + (1 - th) * log (1 - th) - a * th ^ 2 / 2 + a * th / 2) :
    (1 - th) * log (1 - th) + (1 - (1 - th)) * log (1 - (1 - th)) - a * (1 - th) ^ 2 / 2 + a * (1 - th) / 2 = om := by
  subst eom
  ring

end FrumkinIsothermOfAnAttractiveAdsorbed
